import Mathlib

/-!
# Elastic energy of a coherent layer and bond mixing energy in a Si/SiGe superlattice

A Si/SiGe superlattice grows along the cube axis z, and its layers share one in-plane lattice parameter. Elasticity is linear and cubic, with elastic constants a11 = C₁₁ and a12 = C₁₂ and no shear. A layer has elastic strain ep along both x and y, and strain ε_z along z. Its elastic energy density is W = a11·(2·ep² + ε_z²)/2 + a12·(ep² + 2·ep·ε_z). The free top surface makes the stress along z vanish, so ε_z = −2·a12·ep/a11.

The alloy is modelled as a regular solution with nearest-neighbour bonds and randomly occupied sites. Two neighbouring sites have Ge fractions c1 and c2, so their bond is a Si–Ge bond with probability c1·(1 − c2) + c2·(1 − c1). Apart from terms linear in composition, the mean bond energy is proportional to this probability.
-/

open Real

namespace ElasticEnergyOfACoherentLayer

/-- For positive in-plane strain ep and positive elastic constants, inserting ε_z = −2·a12·ep/a11 into the elastic energy density gives Y·ep², where Y = a11 + a12 − 2·a12²/a11 is the biaxial modulus of a (001) layer. -/
theorem elastic_energy_eq_biaxial_modulus_mul_strain_sq (ep a11 a12 : ℝ) (hep : 0 < ep) (ha11 : 0 < a11) (ha12 : 0 < a12) :
    a11 * (2 * ep ^ 2 + ((-2) * a12 * ep / a11) ^ 2) / 2 + a12 * (ep ^ 2 + 2 * ep * ((-2) * a12 * ep / a11)) = (a11 + a12 - 2 * a12 ^ 2 / a11) * ep ^ 2 := by
  field_simp
  ring

/-- For positive Ge fractions c1 and c2, the Si–Ge bond probability c1·(1 − c2) + c2·(1 − c1) equals the sum of the two single-site terms c1·(1 − c1) and c2·(1 − c2) and the squared composition difference (c1 − c2)². -/
theorem unlike_bond_probability_eq_site_terms_add_sq_difference (c1 c2 : ℝ) (hc1 : 0 < c1) (hc2 : 0 < c2) :
    c1 * (1 - c2) + c2 * (1 - c1) = c1 * (1 - c1) + c2 * (1 - c2) + (c1 - c2) ^ 2 := by
  ring

end ElasticEnergyOfACoherentLayer
